import Mathlib

/-!
# Magnetoresistance of a double tunnel barrier with spin relaxation and unequal barriers

Electrons tunnel sequentially, conserving spin, between two collinear ferromagnetic electrodes through a normal-metal island of negligible resistance and charging energy. The barriers have conductances G_L and G_R and the same spin polarisation P, with q = 1−P². Their asymmetry is a = (G_L−G_R)/(G_L+G_R), and kap = G_L/G_R. The parameter x is the dwell time e²νAd/(G_L+G_R) divided by the spin relaxation time; A is the island's area, d its thickness and ν its density of states per energy and volume, counting both spins.

Balancing spin inflow against relaxation gives the magnetoresistance M = (R_AP−R_P)/R_P = (1−a²)P²/(1−P²+x), where R_AP and R_P are the resistances for antiparallel and parallel magnetisations. The theorems take this formula as given. In Julliere's single-barrier model, each spin channel conducts in proportion to the product of the two electrodes' weights 1±P.
-/

open Real

namespace MagnetoresistanceOfADoubleTunnelBarrier

/-- Julliere's single-barrier magnetoresistance, the ratio of parallel to antiparallel conductance minus one, is twice the double-barrier value M for equal barriers (a = 0) and no spin relaxation (x = 0). -/
theorem julliere_ratio_eq_twice_ideal_double_barrier_ratio (P : ℝ) (hP : 0 < P) (hne : 2 * (1 + P) * (1 - P) ≠ 0) (hne1 : 1 - P ^ 2 + 0 ≠ 0) :
    ((1 + P) ^ 2 + (1 - P) ^ 2) / (2 * (1 + P) * (1 - P)) - 1 = 2 * ((1 - 0 ^ 2) * P ^ 2 / (1 - P ^ 2 + 0)) := by
  grind

/-- For a > 0, the derivative of M with respect to the relaxation parameter x at x = 0 is −(1−a²)P²/q². -/
theorem magnetoresistance_slope_at_zero_relaxation (P a q : ℝ) (hP : 0 < P) (ha : 0 < a) (hne : 1 - P ^ 2 + 0 ≠ 0) (hne1 : q ^ 2 ≠ 0)
    (eq : q = 1 - P ^ 2) :
    deriv (fun x ↦ (1 - a ^ 2) * P ^ 2 / (1 - P ^ 2 + x)) 0 = (-(1 - a ^ 2)) * P ^ 2 / q ^ 2 := by
  subst eq
  have hder : HasDerivAt (fun x ↦ (1 - a ^ 2) * P ^ 2 / (1 - P ^ 2 + x)) _ 0 :=
    (hasDerivAt_const _ ((1 - a ^ 2) * P ^ 2)).fun_div ((hasDerivAt_id' _).const_add (1 - P ^ 2)) (by positivity)
  rw [hder.deriv]
  ring

/-- For a > 0, the magnetoresistance at x = q is half its value without spin relaxation. -/
theorem magnetoresistance_halved_at_x_eq_q (P a q : ℝ) (hP : 0 < P) (ha : 0 < a) (hne : 1 - P ^ 2 + q ≠ 0)
    (hne1 : 1 - P ^ 2 + 0 ≠ 0) (eq : q = 1 - P ^ 2) :
    (1 - a ^ 2) * P ^ 2 / (1 - P ^ 2 + q) = (1 - a ^ 2) * P ^ 2 / (1 - P ^ 2 + 0) / 2 := by
  subst eq
  grind

/-- For a > 0 and x > 0, at the polarisation P = √((1+x)/2) the expression for M is twice its term quadratic in P, (1−a²)P²/(1+x). -/
theorem magnetoresistance_twice_quadratic_term_at_crossover (a x : ℝ) (ha : 0 < a) (hx : 0 < x)
    (hne : (1 - a ^ 2) * (√((1 + x) / 2)) ^ 2 / (1 + x) ≠ 0)
    (hne1 : 1 - (√((1 + x) / 2)) ^ 2 + x ≠ 0) :
    (1 - a ^ 2) * (√((1 + x) / 2)) ^ 2 / (1 - (√((1 + x) / 2)) ^ 2 + x) / ((1 - a ^ 2) * (√((1 + x) / 2)) ^ 2 / (1 + x)) = 2 := by
  grind

/-- For a > 0 and x > 0, the expression for M takes the value (1−a²)/x at full polarisation P = 1. -/
theorem magnetoresistance_at_full_polarisation (a x : ℝ) (ha : 0 < a) (hx : 0 < x) (hne : 1 - 1 ^ 2 + x ≠ 0) :
    (1 - a ^ 2) * 1 ^ 2 / (1 - 1 ^ 2 + x) = (1 - a ^ 2) / x := by
  ring

/-- For a positive conductance ratio kap, the asymmetry factor 1−a², with a = (kap−1)/(kap+1), equals 4·kap/(1+kap)². -/
theorem asymmetry_factor_in_terms_of_conductance_ratio (kap : ℝ) (hkap : 0 < kap) :
    1 - ((kap - 1) / (kap + 1)) ^ 2 = 4 * kap / (1 + kap) ^ 2 := by
  field_simp
  ring

end MagnetoresistanceOfADoubleTunnelBarrier
